import Mathlib

/-!
# Crossover temperature between chlorination and etching of germanium

Chlorine either fills bare sites on germanium, 4 Ge* + 2 Cl₂ → 4 GeCl*, or etches it, Ge + 2 Cl₂ → GeCl₄. Sites are independent and hold at most one Cl atom, etching leaves their number and kind unchanged, and the gases are ideal. Standard reaction enthalpies and entropies are constant, as are pressures and coverage while the temperature T varies.

th is the fraction of sites chlorinated; a and c are the partial pressures of GeCl₄ and Cl₂ divided by the standard pressure. All differences are etching minus chlorination, for the reactions as written. A is the standard enthalpy difference, rr the gas constant, and u the logarithm of the etching reaction quotient over the chlorination one. In the Gibbs energy theorem, ds is the standard entropy difference minus rr·u; in the derivative theorem, ds is the standard entropy difference alone.
-/

open Real

namespace CrossoverTemperatureBetweenChlorinationAndEtching

/-- The reaction quotient of etching divided by that of chlorination equals a·((1 − th)/th)⁴. The chlorine pressure cancels. -/
theorem reaction_quotient_ratio_eq_without_chlorine_pressure (th a c : ℝ) (hth : 0 < th) (ha : 0 < a) (hc : 0 < c)
    (hne : (th / (1 - th)) ^ 4 / c ^ 2 ≠ 0) (hne1 : 1 - th ≠ 0) :
    a / c ^ 2 / ((th / (1 - th)) ^ 4 / c ^ 2) = a * ((1 - th) / th) ^ 4 := by
  field_simp

/-- The Gibbs energy of etching minus that of chlorination, A − T·ds, equals ds times the difference between the crossover temperature A/ds and T. -/
theorem gibbs_difference_eq_entropy_term_mul_distance_to_crossover (A ds T : ℝ) (hA : 0 < A) (hds : 0 < ds) (hT : 0 < T) :
    A - T * ds = ds * (A / ds - T) := by
  field_simp

/-- The derivative of the crossover temperature A/(ds − rr·u) with respect to u equals the gas constant times the square of the crossover temperature, divided by A. -/
theorem deriv_crossover_temperature_wrt_log_quotient_ratio (A ds rr u : ℝ) (hA : 0 < A) (hds : 0 < ds) (hrr : 0 < rr) (hne : ds - rr * u ≠ 0) :
    deriv (fun u ↦ A / (ds - rr * u)) u = rr * (A / (ds - rr * u)) ^ 2 / A := by
  have hder : HasDerivAt (fun u ↦ A / (ds - rr * u)) _ u :=
    (hasDerivAt_const _ A).fun_div (((hasDerivAt_id' _).const_mul rr).const_sub ds) hne
  rw [hder.deriv]
  field_simp
  ring

end CrossoverTemperatureBetweenChlorinationAndEtching
